import Mathlib

/-!
# Two electrons in two s orbitals: overlap density, energy gap and exponent derivative

Two electrons surround a fixed point nucleus of charge q (nonrelativistic Hamiltonian, Hartree atomic units). They occupy orthonormal s orbitals φᵢ = Rᵢ/√(4π) with exponent z > 0, where x is the distance from the nucleus:
R₁ = 2z^(3/2)·exp(−zx),
R₂ = 2z^(3/2)·(3 − 2zx)·exp(−zx)/√3.
The reference determinant has both electrons in φ₁, the doubly excited determinant both in φ₂. Their coupling is the self-repulsion of the product distribution φ₁φ₂, whose radial density in the scaled radius y = zx is 4(3y² − 2y³)·exp(−2y)/√3.
The following integral values are taken as given: the one-electron energies are z²/2 − qz for φ₁ and 7z²/6 − qz for φ₂; the Coulomb repulsions are 5z/8 for two electrons in φ₁ and 7z/16 for two in φ₂. The energy of the doubly excited determinant minus that of the reference is called 2Δ.
-/

open Real

namespace TwoElectronsInTwoSOrbitals

/-- For y > 0, the derivative of 4y³·exp(−2y)/√3 with respect to the scaled radius y is the radial density of the product distribution φ₁φ₂. -/
theorem product_radial_density_antiderivative (y : ℝ) (hy : 0 < y) :
    deriv (fun y ↦ 4 * y ^ 3 * exp ((-2) * y) / √3) y = 4 * (3 * y ^ 2 - 2 * y ^ 3) * exp ((-2) * y) / √3 := by
  have hder : HasDerivAt (fun y ↦ 4 * y ^ 3 * exp ((-2) * y) / √3) _ y :=
    ((((hasDerivAt_id' _).fun_pow 3).const_mul 4).fun_mul ((hasDerivAt_id' _).const_mul (-2)).exp).div_const (√3)
  rw [hder.deriv]
  ring

/-- With the given one-electron energies and Coulomb repulsions, the doubly excited and reference energies differ by 2Δ with Δ = 2z²/3 − 3z/32. The terms containing the nuclear charge q cancel. -/
theorem double_excitation_gap_from_integrals (z q : ℝ) (hz : 0 < z) (hq : 0 < q) :
    2 * (7 * z ^ 2 / 6 - q * z) + 7 * z / 16 - 2 * (z ^ 2 / 2 - q * z) - 5 * z / 8 = 2 * (2 * z ^ 2 / 3 - 3 * z / 32) := by
  ring

/-- At a fixed radius x > 0, the derivative of the radial function R₁ with respect to the exponent z equals √3/(2z) times R₂. -/
theorem exponent_derivative_of_first_orbital_proportional_to_second (x z : ℝ) (hx : 0 < x) (hz : 0 < z) :
    deriv (fun z ↦ 2 * (√z) ^ 3 * exp ((-z) * x)) z = √3 / (2 * z) * 2 * (√z) ^ 3 * (3 - 2 * z * x) * exp ((-z) * x) / √3 := by
  have hder : HasDerivAt (fun z ↦ 2 * (√z) ^ 3 * exp ((-z) * x)) _ z :=
    ((((hasDerivAt_id' _).sqrt (by positivity)).fun_pow 3).const_mul 2).fun_mul ((hasDerivAt_id' _).fun_neg.mul_const x).exp
  rw [hder.deriv]
  grind

end TwoElectronsInTwoSOrbitals
